import Mathlib

/-!
# Thermal conductivity of α-AgI: relative ion velocity and sensitivity to the flux integrals

A model of the superionic conductor α-AgI has equal numbers of silver and iodide ions in classical equilibrium at temperature T in a cell of volume V, with zero total momentum. The ion masses are mA (silver) and mB (iodide). If the silver ions have mean velocity vA, the iodide ions have mean velocity −mA·vA/mB.

L00, L01 and L11 are the time integrals, from 0 to ∞, of the correlations ⟨J₀(t)J₀(0)⟩, ⟨J₀(t)J₁(0)⟩ and ⟨J₁(t)J₁(0)⟩. Here J₀ and J₁ are the x components of the volume-integrated energy flux and silver mass flux. Kf = L00 − L01²/L11 is the thermal conductivity at zero mass flux multiplied by V·kB·T², and xf = (L01²/L11)/Kf. The three integrals and vA are taken as positive, and Kf as nonzero.
-/

open Real

namespace ThermalConductivityOfAgiRelativeIon

/-- The mean velocity of the silver ions relative to the iodide ions, vA + mA·vA/mB, equals the mean momentum mA·vA of a silver ion divided by the reduced mass mA·mB/(mA + mB). -/
theorem relative_ion_velocity_eq_silver_momentum_div_reduced_mass (mA mB vA : ℝ) (hmA : 0 < mA) (hmB : 0 < mB) (hvA : 0 < vA) :
    vA + mA * vA / mB = mA * vA / (mA * mB / (mA + mB)) := by
  field_simp
  ring

/-- The relative change of Kf per relative change of L00, to first order and with L01 and L11 held fixed, is 1 + xf. -/
theorem relative_sensitivity_of_conductivity_to_energy_flux_integral (L00 L01 L11 Kf xf : ℝ) (hL00 : 0 < L00) (hL01 : 0 < L01) (hL11 : 0 < L11) (hne : Kf ≠ 0)
    (eKf : Kf = L00 - L01 ^ 2 / L11) (exf : xf = L01 ^ 2 / L11 / Kf) :
    L00 * deriv (fun L00 ↦ L00 - L01 ^ 2 / L11) L00 / Kf = 1 + xf := by
  subst exf eKf
  have hder : HasDerivAt (fun L00 ↦ L00 - L01 ^ 2 / L11) _ L00 :=
    (hasDerivAt_id' _).sub_const (L01 ^ 2 / L11)
  rw [hder.deriv]
  grind

/-- The relative change of Kf per relative change of L01, to first order and with L00 and L11 held fixed, is −2·xf. -/
theorem relative_sensitivity_of_conductivity_to_cross_integral (L00 L01 L11 Kf xf : ℝ) (hL00 : 0 < L00) (hL01 : 0 < L01) (hL11 : 0 < L11) (hne : Kf ≠ 0)
    (eKf : Kf = L00 - L01 ^ 2 / L11) (exf : xf = L01 ^ 2 / L11 / Kf) :
    L01 * deriv (fun L01 ↦ L00 - L01 ^ 2 / L11) L01 / Kf = (-2) * xf := by
  subst exf eKf
  have hder : HasDerivAt (fun L01 ↦ L00 - L01 ^ 2 / L11) _ L01 :=
    (((hasDerivAt_id' _).fun_pow 2).div_const L11).const_sub L00
  rw [hder.deriv]
  ring

/-- The relative change of Kf per relative change of L11, to first order and with L00 and L01 held fixed, is xf. -/
theorem relative_sensitivity_of_conductivity_to_mass_flux_integral (L00 L01 L11 Kf xf : ℝ) (hL00 : 0 < L00) (hL01 : 0 < L01) (hL11 : 0 < L11) (hne : Kf ≠ 0)
    (eKf : Kf = L00 - L01 ^ 2 / L11) (exf : xf = L01 ^ 2 / L11 / Kf) :
    L11 * deriv (fun L11 ↦ L00 - L01 ^ 2 / L11) L11 / Kf = xf := by
  subst exf eKf
  have hder : HasDerivAt (fun L11 ↦ L00 - L01 ^ 2 / L11) _ L11 :=
    ((hasDerivAt_const _ (L01 ^ 2)).fun_div (hasDerivAt_id' _) (by positivity)).const_sub L00
  rw [hder.deriv]
  field_simp
  ring

end ThermalConductivityOfAgiRelativeIon
